import Mathlib

/-!
# Two calculus steps in the alias rejection of a charge-sampling mixer

An ideal current source i(t) drives a linear, leak-free capacitor C, whose voltage u obeys C du/dt = i. The voltage is read at rate fₛ without timing error, and each output is the voltage gained over one full period. A tone at k·fₛ + d, with k a nonzero integer and 0 < d < fₛ/2, aliases to the offset d. Integration divides each tone by its own frequency, so the alias ratio, its output amplitude relative to that of an equally strong tone at d, is d/|k·fₛ + d|. This is largest for k = −1.

In the theorems, t is time, f is a tone's frequency in cycles per unit time, and ph is its phase in radians. The variable x is the normalized offset d/fₛ, so for 0 < x < 1/2, x/(1 − x) is the alias ratio of the tone at fₛ − d.
-/

open Real

namespace TwoCalculusStepsInTheAlias

/-- For positive t, f and ph, the time derivative of sin(2π·f·t + ph)/(2π·f) is the unit-amplitude tone cos(2π·f·t + ph). -/
theorem sine_over_angular_frequency_has_tone_as_derivative (t f ph : ℝ) (ht : 0 < t) (hf : 0 < f) (hph : 0 < ph) :
    deriv (fun t ↦ sin (2 * π * f * t + ph) / (2 * π * f)) t = cos (2 * π * f * t + ph) := by
  have hder : HasDerivAt (fun t ↦ sin (2 * π * f * t + ph) / (2 * π * f)) _ t :=
    (((hasDerivAt_id' _).const_mul (2 * π * f)).add_const ph).sin.div_const (2 * π * f)
  rw [hder.deriv]
  field_simp

/-- For x > 0 and x ≠ 1, the expression x/(1 − x) for the alias ratio of the tone at fₛ − d has derivative 1/(1 − x)² with respect to the normalized offset x. -/
theorem derivative_of_worst_alias_ratio_in_normalized_offset (x : ℝ) (hx : 0 < x) (hne : 1 - x ≠ 0) (hne1 : (1 - x) ^ 2 ≠ 0) :
    deriv (fun x ↦ x / (1 - x)) x = 1 / (1 - x) ^ 2 := by
  have hder : HasDerivAt (fun x ↦ x / (1 - x)) _ x :=
    (hasDerivAt_id' _).fun_div ((hasDerivAt_id' _).const_sub 1) hne
  rw [hder.deriv]
  ring

end TwoCalculusStepsInTheAlias
